import Mathlib

/-!
# Effective sticking probability of a re-emitting cavity

A film deposits from a gas in a surface cavity whose wall is a spherical cap and whose mouth is a plane circle. The gas outside is isotropic, the fluxes are steady, and molecules do not collide with each other inside the cavity. A molecule that does not stick to the wall is re-emitted by the cosine law, whatever its direction of arrival.

The symbol s is the sticking probability per impact on the wall, the same at every wall point and independent of the flux. The symbol A is the wall area divided by the mouth area. The effective sticking probability, s·A / (1 + s·(A − 1)), is the fraction of the molecules entering through the mouth that stays in the cavity.
-/

open Real

namespace EffectiveStickingProbabilityOfARe

/-- The fraction of entering molecules that leaves again through the mouth, which is one minus the effective sticking probability, equals (1 − s) / (1 + s·(A − 1)). -/
theorem escape_fraction_eq (s A : ℝ) (hs : 0 < s) (hA : 0 < A) (hne : 1 + s * (A - 1) ≠ 0) :
    1 - s * A / (1 + s * (A - 1)) = (1 - s) / (1 + s * (A - 1)) := by
  field_simp
  ring

/-- The relative sensitivity of the effective sticking probability to the area ratio, taken as A times the derivative of its logarithm with respect to A at fixed s, equals (1 − s) / (1 + s·(A − 1)). -/
theorem sensitivity_to_area_ratio_eq (s A : ℝ) (hs : 0 < s) (hA : 0 < A) (hne : 1 + s * (A - 1) ≠ 0) :
    A * deriv (fun A ↦ log (s * A / (1 + s * (A - 1)))) A = (1 - s) / (1 + s * (A - 1)) := by
  have hder : HasDerivAt (fun A ↦ log (s * A / (1 + s * (A - 1)))) _ A :=
    (((hasDerivAt_id' _).const_mul s).fun_div ((((hasDerivAt_id' _).sub_const 1).const_mul s).const_add 1) hne).log (by positivity)
  rw [hder.deriv]
  field_simp
  ring

end EffectiveStickingProbabilityOfARe
